import Mathlib

/-!
# Exchange doublets of 4fⁿ6s configurations

A 6s electron (spin s) splits a 4fⁿ core level (spin Sc, orbital momentum Lc, total angular momentum Jc; ħ=1) into J = Jc±1/2. Exchange couples s to the core spin with coefficient −2Kx, where Kx = G³/7 and G³ is the exchange Slater integral. For well-separated core levels, the first-order splitting is Δ = E(Jc−1/2) − E(Jc+1/2) = Kx(g−1)(2Jc+1). The Landé factor g of an LS level obeys g−1 = [Jc(Jc+1)+Sc(Sc+1)−Lc(Lc+1)]/[2Jc(Jc+1)]; mixed levels take the weighted mean. Exchange also couples the core levels Jc = Lc+Sc and Jc−1 of one term at J = Jc−1/2, through a 2×2 matrix with trace Kx and determinant −Kx²Sc(Sc+1); us is its diagonal element for level Jc, vs2 its squared off-diagonal element. These relations are premises; the theorems check the algebra. The variable y is the f-electron number, hole number or a level's weight, as each comment specifies.
-/

open Real

namespace ExchangeDoubletsOfFSConfigurations

/-- For y f electrons in a less than half-filled shell, the Hund values Lc = y(7−y)/2 and Sc = y/2 give Jc = Lc − Sc = y(6−y)/2. -/
theorem hund_core_momentum_from_electron_number (y : ℝ) (hy : 0 < y) :
    y * (7 - y) / 2 - y / 2 = y * (6 - y) / 2 := by
  ring

/-- For y holes in an at least half-filled f shell, the Hund values Lc = y(7−y)/2 and Sc = y/2 give Jc = Lc + Sc = y(8−y)/2. -/
theorem hund_core_momentum_from_hole_number (y : ℝ) (hy : 0 < y) :
    y * (7 - y) / 2 + y / 2 = y * (8 - y) / 2 := by
  ring

/-- For y f electrons with Sc = y/2, Jc = y(6−y)/2 and g − 1 = −Sc/(Jc+1), the ratio Δ/Kx = (g−1)(2Jc+1) equals −y[y(6−y)+1]/[y(6−y)+2]. -/
theorem doublet_splitting_light_lanthanides (y : ℝ) (hy : 0 < y) (hne : y * (6 - y) / 2 + 1 ≠ 0) (hne1 : y * (6 - y) + 2 ≠ 0) :
    (-(y / 2)) / (y * (6 - y) / 2 + 1) * (y * (6 - y) + 1) = (-y) * (y * (6 - y) + 1) / (y * (6 - y) + 2) := by
  field_simp

/-- For y f electrons, that is p = 14 − y holes, with Sc = p/2, Jc = p(8−p)/2 and g − 1 = Sc/Jc, the ratio Δ/Kx = (g−1)(2Jc+1) equals 14 − y + 1/(y−6). -/
theorem doublet_splitting_heavy_lanthanides (y : ℝ) (hy : 0 < y) (hne : (14 - y) * (8 - (14 - y)) / 2 ≠ 0) (hne1 : y - 6 ≠ 0) :
    (14 - y) / 2 / ((14 - y) * (8 - (14 - y)) / 2) * ((14 - y) * (8 - (14 - y)) + 1) = 14 - y + 1 / (y - 6) := by
  grind

/-- With Jc = Lc + Sc and us = Kx·Sc(Jc+1)/Jc, the squared off-diagonal element fixed by the trace and determinant, us(Kx − us) + Kx²Sc(Sc+1), equals vs2 = Kx²·Sc·Lc(2Jc+1)/Jc². -/
theorem off_diagonal_squared_from_trace_and_determinant (Sc Lc Kx us vs2 : ℝ) (hSc : 0 < Sc) (hLc : 0 < Lc) (hKx : 0 < Kx)
    (eus : us = Kx * Sc * (Lc + Sc + 1) / (Lc + Sc))
    (evs2 : vs2 = Kx ^ 2 * Sc * Lc * (2 * (Lc + Sc) + 1) / (Lc + Sc) ^ 2) :
    us * (Kx - us) + Kx ^ 2 * Sc * (Sc + 1) = vs2 := by
  subst evs2 eus
  field_simp
  ring

/-- With Jc = Lc + Sc and us = Kx·Sc(Jc+1)/Jc, the first-order splitting Δ = us + Kx·Sc multiplied by Kx·Lc/Jc equals the squared off-diagonal element vs2 = Kx²·Sc·Lc(2Jc+1)/Jc². -/
theorem off_diagonal_squared_from_first_order_splitting (Sc Lc Kx us vs2 : ℝ) (hSc : 0 < Sc) (hLc : 0 < Lc) (hKx : 0 < Kx)
    (eus : us = Kx * Sc * (Lc + Sc + 1) / (Lc + Sc))
    (evs2 : vs2 = Kx ^ 2 * Sc * Lc * (2 * (Lc + Sc) + 1) / (Lc + Sc) ^ 2) :
    (us + Kx * Sc) * Kx * Lc / (Lc + Sc) = vs2 := by
  subst evs2 eus
  field_simp
  ring

end ExchangeDoubletsOfFSConfigurations
